import Mathlib

/-!
# Solute balance of a droplet on a growing wire

A wire grows under a well-mixed liquid droplet, a spherical cap on a flat circular facet of radius a, with contact angle b measured through the liquid. Solute leaves the droplet only into the wire, and the deposited solid keeps its composition. The droplet volume Vol = π·a³·Fb/3, with shape factor Fb, and the ratio k of solute atoms per volume in the solid being deposited to those in the liquid are constant. The length of wire grown since the solute supply was last switched on or off is z. After a cut, lam is the decay length of the solute concentration. With a constant supply per grown length to an initially solute-free droplet, xs is the stationary fraction of sublattice sites occupied by solute in the solid, and s is Vol divided by k times the facet area, the same length as lam.
-/

open Real

namespace SoluteBalanceOfADropletOn

/-- With the supply cut, an exponential decay of the solute concentration over the length lam = a·Fb/(3k) satisfies the solute balance of the spherical-cap droplet. -/
theorem exponential_tail_satisfies_solute_balance (b a k z Fb Vol lam : ℝ) (hb : 0 < b) (ha : 0 < a) (hk : 0 < k) (hz : 0 < z)
    (hne : (sin b) ^ 3 ≠ 0)
    (hne1 : a * ((1 - cos b) ^ 2 * (2 + cos b) / (sin b) ^ 3) / (3 * k) ≠ 0) (hne2 : lam ≠ 0)
    (eFb : Fb = (1 - cos b) ^ 2 * (2 + cos b) / (sin b) ^ 3)
    (eVol : Vol = π * a ^ 3 / 3 * Fb) (elam : lam = a * Fb / (3 * k)) :
    Vol * deriv (fun z ↦ exp ((-z) / (a * ((1 - cos b) ^ 2 * (2 + cos b) / (sin b) ^ 3) / (3 * k)))) z = (-k) * π * a ^ 2 * exp ((-z) / lam) := by
  subst elam eVol eFb
  have hder : HasDerivAt (fun z ↦ exp ((-z) / (a * ((1 - cos b) ^ 2 * (2 + cos b) / (sin b) ^ 3) / (3 * k)))) _ z :=
    ((hasDerivAt_id' _).fun_neg.div_const (a * ((1 - cos b) ^ 2 * (2 + cos b) / (sin b) ^ 3) / (3 * k))).exp
  rw [hder.deriv]
  grind

/-- The site fraction xs·(1 − exp(−z/s)) satisfies the solute balance under constant supply: s times its derivative with respect to z equals xs minus the site fraction. -/
theorem site_fraction_satisfies_balance_under_constant_supply (z s xs : ℝ) (hz : 0 < z) (hs : 0 < s) (hxs : 0 < xs) :
    s * deriv (fun z ↦ xs * (1 - exp ((-z) / s))) z = xs - xs * (1 - exp ((-z) / s)) := by
  have hder : HasDerivAt (fun z ↦ xs * (1 - exp ((-z) / s))) _ z :=
    (((hasDerivAt_id' _).fun_neg.div_const s).exp.const_sub 1).const_mul xs
  rw [hder.deriv]
  field_simp
  ring

end SoluteBalanceOfADropletOn
